import Mathlib

/-!
# Spin waves in an itinerant ferromagnet with and without core spins

A uniform one-band ferromagnet on a cubic lattice is treated at zero temperature in the random-phase approximation. Uu is the on-site repulsion, mm = n↑−n↓ the polarisation per site, and En = ħω the energy of a transverse spin oscillation with wave vector q. Classical core spins S of length Sc may couple to the electron spin s with energy −Jj·S·s. The band splitting is Δ = Uu·mm+Jj·Sc (Uu·mm without core spins). The independent-electron susceptibility χ₀ is taken as mm/(Δ−En) at q = 0 and mm/Δ+(mm·En−Bq)/Δ² for small q and En, where Bq is a band average B times q². Free oscillations obey I_eff·χ₀ = 1, with effective interaction I_eff(E) = Uu+Jj²·Sc/(Jj·mm−2E). The differentiation variable lam is either the energy E or a factor scaling En and Bq. For the simple-cubic band, ts is the hopping energy, al the lattice constant and kx a wave-vector component.
-/

open Real

namespace SpinWavesInAnItinerantFerromagnet

/-- Without core spins and at q = 0, where χ₀ = mm/(Uu·mm − En), the full transverse response χ₀/(1 − Uu·χ₀) equals −mm/En. -/
theorem uniform_response_eq_neg_polarisation_div_energy (En mm Uu : ℝ) (hEn : 0 < En) (hmm : 0 < mm) (hUu : 0 < Uu)
    (hne : 1 - Uu * mm / (Uu * mm - En) ≠ 0) (hne1 : Uu * mm - En ≠ 0) :
    mm / (Uu * mm - En) / (1 - Uu * mm / (Uu * mm - En)) = (-mm) / En := by
  grind

/-- For Jj·mm ≠ 2·En, the ratio x = 2·Jj·Sc/(Jj·mm − 2·En) of transverse core-spin amplitude to transverse electron-spin amplitude satisfies the linearised torque equation En·x = (Jj·mm/2)·x − Jj·Sc. -/
theorem core_spin_amplitude_solves_torque_equation (En mm Jj Sc : ℝ) (hEn : 0 < En) (hmm : 0 < mm) (hJj : 0 < Jj) (hSc : 0 < Sc)
    (hne : Jj * mm - 2 * En ≠ 0) :
    En * 2 * Jj * Sc / (Jj * mm - 2 * En) = Jj * mm / 2 * 2 * Jj * Sc / (Jj * mm - 2 * En) - Jj * Sc := by
  grind

/-- The derivative of the effective interaction I_eff with respect to the energy, at zero energy, is 2·Sc/mm². -/
theorem effective_interaction_slope_at_zero_energy (mm Uu Jj Sc : ℝ) (hmm : 0 < mm) (hUu : 0 < Uu) (hJj : 0 < Jj) (hSc : 0 < Sc)
    (hne : Jj * mm - 2 * 0 ≠ 0) :
    deriv (fun lam ↦ Uu + Jj ^ 2 * Sc / (Jj * mm - 2 * lam)) 0 = 2 * Sc / mm ^ 2 := by
  have hder : HasDerivAt (fun lam ↦ Uu + Jj ^ 2 * Sc / (Jj * mm - 2 * lam)) _ 0 :=
    ((hasDerivAt_const _ (Jj ^ 2 * Sc)).fun_div (((hasDerivAt_id' _).const_mul 2).const_sub (Jj * mm)) (by positivity)).const_add Uu
  rw [hder.deriv]
  field_simp
  ring

/-- With En and Bq both scaled by lam, the product of I_eff and the long-wavelength form of χ₀ has the derivative ((mm + 2·Sc)·En − Bq)/(mm·Δ) with respect to lam at lam = 0. Here Δ = Uu·mm + Jj·Sc, and all parameters, including Bq, are positive. -/
theorem first_order_term_of_effective_interaction_times_susceptibility (En mm Uu Jj Sc Bq : ℝ) (hEn : 0 < En) (hmm : 0 < mm) (hUu : 0 < Uu) (hJj : 0 < Jj)
    (hSc : 0 < Sc) (hBq : 0 < Bq) (hne : Jj * mm - 2 * 0 * En ≠ 0) :
    deriv (fun lam ↦ (Uu + Jj ^ 2 * Sc / (Jj * mm - 2 * lam * En)) * (mm / (Uu * mm + Jj * Sc) + lam * (mm * En - Bq) / (Uu * mm + Jj * Sc) ^ 2)) 0 = ((mm + 2 * Sc) * En - Bq) / (mm * (Uu * mm + Jj * Sc)) := by
  have hder : HasDerivAt (fun lam ↦ (Uu + Jj ^ 2 * Sc / (Jj * mm - 2 * lam * En)) * (mm / (Uu * mm + Jj * Sc) + lam * (mm * En - Bq) / (Uu * mm + Jj * Sc) ^ 2)) _ 0 :=
    (((hasDerivAt_const _ (Jj ^ 2 * Sc)).fun_div ((((hasDerivAt_id' _).const_mul 2).mul_const En).const_sub (Jj * mm)) (by positivity)).const_add Uu).fun_mul ((((hasDerivAt_id' _).mul_const (mm * En - Bq)).div_const ((Uu * mm + Jj * Sc) ^ 2)).const_add (mm / (Uu * mm + Jj * Sc)))
  rw [hder.deriv]
  field_simp
  ring

/-- The square of the kx-derivative of the term −2·ts·cos(kx·al) of the simple-cubic band energy is 4·ts²·al²·sin²(kx·al). -/
theorem simple_cubic_band_slope_squared (ts al kx : ℝ) (hts : 0 < ts) (hal : 0 < al) :
    (deriv (fun kx ↦ (-2) * ts * cos (kx * al)) kx) ^ 2 = 4 * ts ^ 2 * al ^ 2 * (sin (kx * al)) ^ 2 := by
  have hder : HasDerivAt (fun kx ↦ (-2) * ts * cos (kx * al)) _ kx :=
    ((hasDerivAt_id' _).mul_const al).cos.const_mul ((-2) * ts)
  rw [hder.deriv]
  ring

end SpinWavesInAnItinerantFerromagnet
